import Mathlib

/-!
# Silica in an alkaline polishing slurry: charge balance at saturation and silicon load of a drained loop

An ideal dilute liquid containing a strong base MOH dissolves silicon as Si(OH)₄, SiO(OH)₃⁻ and SiO₂(OH)₂²⁻, with proton transfers at equilibrium. With c° = 1 mol/L, hh = [H⁺]/c°, bb = [M⁺]/c°, and s = [Si(OH)₄]/c° at saturation with solid silica. The dimensionless constants are kw, the ion product of water, and k1, k2, the stepwise ionisation constants of Si(OH)₄. At saturation, OH⁻, SiO(OH)₃⁻ and SiO₂(OH)₂²⁻ therefore have concentrations kw/hh, s·k1/hh and s·k1·k2/hh², in units of c°.

In a well-mixed polishing loop of constant volume Vt, initially silicon-free, each wafer delivers nn moles of silicon, and a volume vv per wafer is continuously drained and replaced by silicon-free liquid. The number of wafers polished, yy, is treated as continuous; Cloop is the dissolved silicon concentration after yy wafers, while the loop remains undersaturated.
-/

open Real

namespace SilicaInAnAlkalinePolishingSlurry

/-- For the silica-saturated liquid, the concentration of positive charge minus that of negative charge, in units of c° and multiplied by hh², equals the cubic hh³ + bb·hh² − (kw + s·k1)·hh − 2·s·k1·k2. -/
theorem saturated_charge_balance_times_h_sq_eq_cubic (s kw k1 k2 hh bb : ℝ) (hs : 0 < s) (hkw : 0 < kw) (hk1 : 0 < k1) (hk2 : 0 < k2)
    (hhh : 0 < hh) (hbb : 0 < bb) :
    hh ^ 2 * (bb + hh - kw / hh - s * k1 / hh - 2 * s * k1 * k2 / hh ^ 2) = hh ^ 3 + bb * hh ^ 2 - (kw + s * k1) * hh - 2 * s * k1 * k2 := by
  field_simp
  ring

/-- The concentration Cloop = (nn/vv)·(1 − exp(−vv·yy/Vt)) satisfies the silicon balance of the loop: Vt times its derivative with respect to the wafer number yy equals the silicon delivered per wafer, nn, minus the silicon drained per wafer, vv·Cloop. -/
theorem exponential_load_satisfies_loop_silicon_balance (vv Vt nn yy Cloop : ℝ) (hvv : 0 < vv) (hVt : 0 < Vt) (hnn : 0 < nn) (hyy : 0 < yy)
    (eCloop : Cloop = nn / vv * (1 - exp ((-vv) * yy / Vt))) :
    Vt * deriv (fun yy ↦ nn / vv * (1 - exp ((-vv) * yy / Vt))) yy = nn - vv * Cloop := by
  subst eCloop
  have hder : HasDerivAt (fun yy ↦ nn / vv * (1 - exp ((-vv) * yy / Vt))) _ yy :=
    ((((hasDerivAt_id' _).const_mul (-vv)).div_const Vt).exp.const_sub 1).const_mul (nn / vv)
  rw [hder.deriv]
  field_simp
  ring

end SilicaInAnAlkalinePolishingSlurry
